import Mathlib

/-!
# Trapped electrons above a depleting silicon substrate

A buffer of thickness L separates a two-dimensional electron gas from n-type silicon with donor density d. Both the gas and the deep silicon are grounded. Electrons trapped in the buffer remove electrons from the gas and deplete the silicon. A thin sheet of s further trapped electrons per unit area lies at distance z from the gas. k is the permittivity of the buffer divided by that of silicon. m is the number of positive elementary charges per unit area that the electrons trapped before the sheet would induce at the silicon surface if the silicon were an equipotential. To first order in 1/d, the loss of gas electrons per unit area is taken as s(1 − z/L) + k(m + sz/L)²/(2dL), plus a part independent of s. In a second description, the silicon is replaced by a grounded plane at distance L + g from the gas, and a trapped electron has the weight 1 − z/(L + g).
-/

open Real

namespace TrappedElectronsAboveADepletingSilicon

/-- The derivative of the first-order electron loss with respect to the sheet density s, at s = 0, is 1 − z/L + kmz/(dL²). This is the weight of a small additional sheet of trapped electrons at distance z from the electron gas. -/
theorem deriv_electron_loss_wrt_added_sheet_density (z L d k m : ℝ) (hz : 0 < z) (hL : 0 < L) (hd : 0 < d) (hk : 0 < k) (hm : 0 < m) :
    deriv (fun s ↦ s * (1 - z / L) + k * (m + s * z / L) ^ 2 / (2 * d * L)) 0 = 1 - z / L + k * m * z / (d * L ^ 2) := by
  have hder : HasDerivAt (fun s ↦ s * (1 - z / L) + k * (m + s * z / L) ^ 2 / (2 * d * L)) _ 0 :=
    ((hasDerivAt_id' _).mul_const (1 - z / L)).fun_add (((((((hasDerivAt_id' _).mul_const z).div_const L).const_add m).fun_pow 2).const_mul k).div_const (2 * d * L))
  rw [hder.deriv]
  ring

/-- The derivative of the weight 1 − z/(L + g) with respect to the shift g of the grounded plane, at g = 0, is z/L². -/
theorem deriv_weight_wrt_grounded_plane_shift (z L : ℝ) (hz : 0 < z) (hL : 0 < L) (hne : L + 0 ≠ 0) :
    deriv (fun g ↦ 1 - z / (L + g)) 0 = z / L ^ 2 := by
  have hder : HasDerivAt (fun g ↦ 1 - z / (L + g)) _ 0 :=
    ((hasDerivAt_const _ z).fun_div ((hasDerivAt_id' _).const_add L) (by positivity)).const_sub 1
  rw [hder.deriv]
  ring

end TrappedElectronsAboveADepletingSilicon
